import Mathlib

/-!
# Temperature of the largest rate coefficient for a triangular attachment resonance

Electrons with a Maxwellian distribution attach dissociatively to molecules at rest, as in e + CO → C + O⁻. The model cross section is a triangular peak at the resonance energy Es, with full width at half maximum Ds (half its base). Ts is the electron temperature in energy units. All three are positive.

The rate coefficient is K = K₀·C, where the narrow-peak value K₀ is proportional to Ts^(−3/2)·exp(−Es/Ts). To second order in Ds, the width factor is C ≈ 1 + Ds²/(12·Ts²) − Ds²/(6·Ts·Es). With ln C ≈ C − 1, ln K is approximated, up to an additive constant independent of Ts, by

−(3/2)·ln Ts − Es/Ts + Ds²/(12·Ts²) − Ds²/(6·Ts·Es).

This expression is taken as given; log denotes the natural logarithm. The theorems are two steps in locating the maximum of K as a function of Ts.
-/

open Real

namespace TemperatureOfTheLargestRateCoefficient

/-- The derivative of the approximate ln K with respect to the electron temperature Ts, multiplied by Ts², equals Es − 3·Ts/2 − Ds²/(6·Ts) + Ds²/(6·Es). -/
theorem temperature_sq_mul_deriv_approx_log_rate_coefficient (Ts Es Ds : ℝ) (hTs : 0 < Ts) (hEs : 0 < Es) (hDs : 0 < Ds) :
    Ts ^ 2 * deriv (fun Ts ↦ (-3) / 2 * log Ts - Es / Ts + Ds ^ 2 / (12 * Ts ^ 2) - Ds ^ 2 / (6 * Ts * Es)) Ts = Es - 3 * Ts / 2 - Ds ^ 2 / (6 * Ts) + Ds ^ 2 / (6 * Es) := by
  have hder : HasDerivAt (fun Ts ↦ (-3) / 2 * log Ts - Es / Ts + Ds ^ 2 / (12 * Ts ^ 2) - Ds ^ 2 / (6 * Ts * Es)) _ Ts :=
    (((((hasDerivAt_id' _).log (by positivity)).const_mul ((-3) / 2)).fun_sub ((hasDerivAt_const _ Es).fun_div (hasDerivAt_id' _) (by positivity))).fun_add ((hasDerivAt_const _ (Ds ^ 2)).fun_div (((hasDerivAt_id' _).fun_pow 2).const_mul 12) (by positivity))).fun_sub ((hasDerivAt_const _ (Ds ^ 2)).fun_div (((hasDerivAt_id' _).const_mul 6).mul_const Es) (by positivity))
  rw [hder.deriv]
  field_simp
  ring

/-- When the temperature Ts is replaced by 2·Es/3, the two width terms −Ds²/(6·Ts) and Ds²/(6·Es) add up to −Ds²/(12·Es). -/
theorem sum_of_width_terms_at_two_thirds_resonance_energy (Es Ds : ℝ) (hEs : 0 < Es) (hDs : 0 < Ds) :
    (-Ds ^ 2) / (6 * (2 * Es / 3)) + Ds ^ 2 / (6 * Es) = (-Ds ^ 2) / (12 * Es) := by
  ring

end TemperatureOfTheLargestRateCoefficient
